import Mathlib

/-!
# Amine kinetics in a balanced epoxy-amine resin

A diepoxide and a diamine cure in a balanced mixture, with one epoxide group per amine hydrogen. Epoxide groups react only with amine hydrogens, and each nitrogen starts as a primary amine with two of them. The rate constants per hydrogen are k₁ for a primary and k₂ for a secondary amine. Their ratio r = k₂/k₁ is constant, positive and different from 2.

The reduced time s is defined by ds = k₁[epoxide] dt, where t is time. At s, n0 is the fraction of nitrogens that are still primary and n1 the fraction that are secondary, both given by explicit exponential expressions. The remaining fraction, 1 − n0 − n1, is tertiary. The conversion of epoxide groups is pc = 1 − n0 − n1/2.
-/

open Real

namespace AmineKineticsInABalancedEpoxy

/-- The derivative of the explicit secondary fraction with respect to reduced time is 2·n0 − r·n1. -/
theorem secondary_fraction_satisfies_rate_equation (s r n0 n1 : ℝ) (hs : 0 < s) (hr : 0 < r) (hne : 2 - r ≠ 0) (en0 : n0 = exp ((-2) * s))
    (en1 : n1 = 2 * (exp ((-r) * s) - exp ((-2) * s)) / (2 - r)) :
    deriv (fun s ↦ 2 * (exp ((-r) * s) - exp ((-2) * s)) / (2 - r)) s = 2 * n0 - r * n1 := by
  subst en1 en0
  have hder : HasDerivAt (fun s ↦ 2 * (exp ((-r) * s) - exp ((-2) * s)) / (2 - r)) _ s :=
    ((((hasDerivAt_id' _).const_mul (-r)).exp.fun_sub ((hasDerivAt_id' _).const_mul (-2)).exp).const_mul 2).div_const (2 - r)
  rw [hder.deriv]
  field_simp
  ring

/-- The derivative of the tertiary fraction with respect to reduced time is r·n1. -/
theorem tertiary_fraction_satisfies_rate_equation (s r n1 : ℝ) (hs : 0 < s) (hr : 0 < r) (hne : 2 - r ≠ 0)
    (en1 : n1 = 2 * (exp ((-r) * s) - exp ((-2) * s)) / (2 - r)) :
    deriv (fun s ↦ 1 - exp ((-2) * s) - 2 * (exp ((-r) * s) - exp ((-2) * s)) / (2 - r)) s = r * n1 := by
  subst en1
  have hder : HasDerivAt (fun s ↦ 1 - exp ((-2) * s) - 2 * (exp ((-r) * s) - exp ((-2) * s)) / (2 - r)) _ s :=
    (((hasDerivAt_id' _).const_mul (-2)).exp.const_sub 1).fun_sub (((((hasDerivAt_id' _).const_mul (-r)).exp.fun_sub ((hasDerivAt_id' _).const_mul (-2)).exp).const_mul 2).div_const (2 - r))
  rw [hder.deriv]
  field_simp
  ring

/-- The derivative of the epoxide conversion with respect to reduced time is n0 + r·n1/2. -/
theorem epoxide_conversion_rate (s r n0 n1 : ℝ) (hs : 0 < s) (hr : 0 < r) (hne : 2 - r ≠ 0) (en0 : n0 = exp ((-2) * s))
    (en1 : n1 = 2 * (exp ((-r) * s) - exp ((-2) * s)) / (2 - r)) :
    deriv (fun s ↦ 1 - exp ((-2) * s) - 2 * (exp ((-r) * s) - exp ((-2) * s)) / (2 - r) / 2) s = n0 + r * n1 / 2 := by
  subst en1 en0
  have hder : HasDerivAt (fun s ↦ 1 - exp ((-2) * s) - 2 * (exp ((-r) * s) - exp ((-2) * s)) / (2 - r) / 2) _ s :=
    (((hasDerivAt_id' _).const_mul (-2)).exp.const_sub 1).fun_sub ((((((hasDerivAt_id' _).const_mul (-r)).exp.fun_sub ((hasDerivAt_id' _).const_mul (-2)).exp).const_mul 2).div_const (2 - r)).div_const 2)
  rw [hder.deriv]
  field_simp
  ring

/-- The reduced-time derivative of the primary fraction, divided by that of the epoxide conversion, equals −2·n0/(n0 + r·(1 − pc − n0)), provided that neither denominator is zero. -/
theorem primary_fraction_slope_against_conversion (s r n0 n1 pc : ℝ) (hs : 0 < s) (hr : 0 < r) (hne : 2 - r ≠ 0)
    (hne1 : deriv (fun s ↦ 1 - exp ((-2) * s) - 2 * (exp ((-r) * s) - exp ((-2) * s)) / (2 - r) / 2) s ≠ 0)
    (hne2 : n0 + r * (1 - pc - n0) ≠ 0) (en0 : n0 = exp ((-2) * s))
    (en1 : n1 = 2 * (exp ((-r) * s) - exp ((-2) * s)) / (2 - r)) (epc : pc = 1 - n0 - n1 / 2) :
    deriv (fun s ↦ exp ((-2) * s)) s / deriv (fun s ↦ 1 - exp ((-2) * s) - 2 * (exp ((-r) * s) - exp ((-2) * s)) / (2 - r) / 2) s = (-2) * n0 / (n0 + r * (1 - pc - n0)) := by
  subst epc en1 en0
  have hder1 : HasDerivAt (fun s ↦ exp ((-2) * s)) _ s :=
    ((hasDerivAt_id' _).const_mul (-2)).exp
  have hder2 : HasDerivAt (fun s ↦ 1 - exp ((-2) * s) - 2 * (exp ((-r) * s) - exp ((-2) * s)) / (2 - r) / 2) _ s :=
    (((hasDerivAt_id' _).const_mul (-2)).exp.const_sub 1).fun_sub ((((((hasDerivAt_id' _).const_mul (-r)).exp.fun_sub ((hasDerivAt_id' _).const_mul (-2)).exp).const_mul 2).div_const (2 - r)).div_const 2)
  rw [hder1.deriv, hder2.deriv]
  field_simp
  ring

end AmineKineticsInABalancedEpoxy
